import Mathlib

/-!
# Steady flux and thickness lost to the start-up lag in steam oxidation of silicon

A planar, initially oxidant-free oxide on silicon, of thickness xs (held fixed), is suddenly exposed to steam. Water diffuses through it with constant diffusivity Ds, without trapping, and reacts at the silicon with first-order rate constant ks. The depth zs is measured from the gas side, where the dissolved water stays at its equilibrium concentration Cs. With u = ks·xs/Ds and w = 1/(1 + u), the steady concentration profile is Cs·[1 − (1 − w)·zs/xs]. Thus w, written ws where it is a variable, is the steady interface concentration divided by Cs. All these quantities are positive.

While water fills the oxide, growth lags by t_L = xs²/(6·Ds)·(3 + u)/(1 + u), an expression taken as given here. The thickness lost is the steady flux times t_L divided by N₁, the number of water molecules consumed per unit volume of new oxide.
-/

open Real

namespace SteadyFluxAndThicknessLostTo

/-- The diffusive flux of the steady profile, −Ds times its derivative with respect to zs, equals ks·Cs/(1 + u), which is ks times the steady interface concentration. -/
theorem steady_flux_eq_interface_reaction_rate (zs xs Ds ks Cs : ℝ) (hzs : 0 < zs) (hxs : 0 < xs) (hDs : 0 < Ds) (hks : 0 < ks)
    (hCs : 0 < Cs) :
    (-Ds) * deriv (fun zs ↦ Cs * (1 - (1 - 1 / (1 + ks * xs / Ds)) * zs / xs)) zs = ks * Cs / (1 + ks * xs / Ds) := by
  have hder : HasDerivAt (fun zs ↦ Cs * (1 - (1 - 1 / (1 + ks * xs / Ds)) * zs / xs)) _ zs :=
    ((((hasDerivAt_id' _).const_mul (1 - 1 / (1 + ks * xs / Ds))).div_const xs).const_sub 1).const_mul Cs
  rw [hder.deriv]
  field_simp
  ring

/-- The diffusive flux of the steady profile equals Ds·Cs/(xs + Ds/ks). -/
theorem steady_flux_eq_series_resistance_form (zs xs Ds ks Cs : ℝ) (hzs : 0 < zs) (hxs : 0 < xs) (hDs : 0 < Ds) (hks : 0 < ks)
    (hCs : 0 < Cs) :
    (-Ds) * deriv (fun zs ↦ Cs * (1 - (1 - 1 / (1 + ks * xs / Ds)) * zs / xs)) zs = Ds * Cs / (xs + Ds / ks) := by
  have hder : HasDerivAt (fun zs ↦ Cs * (1 - (1 - 1 / (1 + ks * xs / Ds)) * zs / xs)) _ zs :=
    ((((hasDerivAt_id' _).const_mul (1 - 1 / (1 + ks * xs / Ds))).div_const xs).const_sub 1).const_mul Cs
  rw [hder.deriv]
  field_simp
  ring

/-- The factor (1 − ws)(1 + 2·ws)/6, which gives the lost thickness in units of xs·Cs/N₁, equals 3/16 − (ws − 1/4)²/3. -/
theorem loss_factor_completed_square (ws : ℝ) (hws : 0 < ws) :
    (1 - ws) * (1 + 2 * ws) / 6 = 3 / 16 - (ws - 1 / 4) ^ 2 / 3 := by
  ring

/-- The steady flux Ds·Cs/(xs + Ds/ks) multiplied by the lag t_L, that is, N₁ times the lost thickness, equals xs·Cs·[3/16 − (w − 1/4)²/3], with w = 1/(1 + ks·xs/Ds). -/
theorem steady_flux_times_lag_eq_completed_square (xs Ds ks Cs : ℝ) (hxs : 0 < xs) (hDs : 0 < Ds) (hks : 0 < ks) (hCs : 0 < Cs) :
    Ds * Cs / (xs + Ds / ks) * xs ^ 2 / (6 * Ds) * (3 + ks * xs / Ds) / (1 + ks * xs / Ds) = xs * Cs * (3 / 16 - (1 / (1 + ks * xs / Ds) - 1 / 4) ^ 2 / 3) := by
  field_simp
  ring

end SteadyFluxAndThicknessLostTo
